import Mathlib

/-!
# Elastic energy of a flat plate containing a solute

A flat cubic crystal plate, with faces along the cube planes and free of load, contains a dilute solute. Each solute atom replaces a host atom and changes the stress-free volume by Om, equally along the three axes. Strains are small and the stiffnesses do not depend on composition.

K11 and K12 are the elastic constants C₁₁ and C₁₂, and d1 = K11 − K12. At solute number density q, e0 is the total strain along both in-plane axes, ezr the total strain along the normal at zero normal stress, and sM the biaxial modulus.

For three layers of equal volume V and biaxial modulus M1, free to expand together in the plane, q1, q2 and q3 are the initial solute number densities and m3 is their mean. U0 and U1 are the total elastic energies before and after one solute atom moves from layer 1 to layer 2.
-/

open Real

namespace ElasticEnergyOfAFlatPlate

/-- With zero normal stress and equal in-plane strains, the elastic energy per unit volume equals the biaxial modulus times the square of the in-plane elastic strain e0 − Om·q/3. -/
theorem elastic_energy_density_eq_biaxial_modulus_mul_strain_sq (K12 d1 q e0 Om K11 ezr sM : ℝ) (hK12 : 0 < K12) (hd1 : 0 < d1) (hq : 0 < q)
    (he0 : 0 < e0) (eK11 : K11 = K12 + d1)
    (eezr : ezr = Om * q / 3 - 2 * K12 / K11 * (e0 - Om * q / 3))
    (esM : sM = K11 + K12 - 2 * K12 ^ 2 / K11) :
    (K12 + d1) / 2 * ((e0 - Om * q / 3) ^ 2 + (e0 - Om * q / 3) ^ 2 + (ezr - Om * q / 3) ^ 2) + K12 * ((e0 - Om * q / 3) * (e0 - Om * q / 3) + (e0 - Om * q / 3) * (ezr - Om * q / 3) + (ezr - Om * q / 3) * (e0 - Om * q / 3)) = sM * (e0 - Om * q / 3) ^ 2 := by
  subst esM eezr eK11
  field_simp
  ring

/-- When one solute atom moves from layer 1 to layer 2, the total elastic energy changes by 2·M1·Om²/9 times the sum of the initial density difference q2 − q1 and 1/V. -/
theorem elastic_energy_change_of_jump_in_three_layer_plate (Om V q1 q2 q3 M1 m3 U0 U1 : ℝ) (hV : 0 < V) (hq1 : 0 < q1) (hq2 : 0 < q2) (hq3 : 0 < q3)
    (hM1 : 0 < M1) (em3 : m3 = (q1 + q2 + q3) / 3)
    (eU0 : U0 = V * M1 * Om ^ 2 / 9 * ((q1 - m3) ^ 2 + (q2 - m3) ^ 2 + (q3 - m3) ^ 2))
    (eU1 : U1 = V * M1 * Om ^ 2 / 9 * ((q1 - 1 / V - (q1 - 1 / V + (q2 + 1 / V) + q3) / 3) ^ 2 + (q2 + 1 / V - (q1 - 1 / V + (q2 + 1 / V) + q3) / 3) ^ 2 + (q3 - (q1 - 1 / V + (q2 + 1 / V) + q3) / 3) ^ 2)) :
    U1 - U0 = 2 * M1 * Om ^ 2 / 9 * (q2 - q1 + 1 / V) := by
  subst eU1 eU0 em3
  field_simp
  ring

end ElasticEnergyOfAFlatPlate
